import Mathlib

/-!
# Optimum exposure in pulsed XeF₂ etching of silicon

Silicon is etched in a closed chamber by repeated, identical charges of XeF₂. During an exposure of length t the uniform gas density decays exponentially with consumption time constant τ, and the etch rate falls in proportion from its initial value r₀. Pumping and refilling take a time t_d per cycle, without etching. With x = t/τ and d = t_d/τ, the cycle-averaged etch rate is R = r₀(1 − e⁻ˣ)/(x + d). At its maximum, d = eˣ − 1 − x and the rate is R* = r₀e⁻ˣ.

In the first theorem x is any positive scaled exposure. In the other two, x is the optimum value t*/τ, and eˣ − 1 − x is the corresponding d, regarded as a function of x. All derivatives in the theorems are taken with respect to x.
-/

open Real

namespace OptimumExposureInPulsedXefEtching

/-- For positive x and d, the derivative of the scaled average etch rate R/r₀ = (1 − e⁻ˣ)/(x + d) with respect to the scaled exposure x is e⁻ˣ(1 + x + d − eˣ)/(x + d)². -/
theorem average_etch_rate_derivative (x d : ℝ) (hx : 0 < x) (hd : 0 < d) :
    deriv (fun x ↦ (1 - exp (-x)) / (x + d)) x = exp (-x) * (1 + x + d - exp x) / (x + d) ^ 2 := by
  have hder : HasDerivAt (fun x ↦ (1 - exp (-x)) / (x + d)) _ x :=
    ((hasDerivAt_id' _).fun_neg.exp.const_sub 1).fun_div ((hasDerivAt_id' _).add_const d) (by positivity)
  rw [hder.deriv]
  simp only [Real.exp_add, Real.exp_sub, Real.exp_neg]
  field_simp
  ring

/-- With d(x) = eˣ − 1 − x, x > 0 and nonzero denominators, d/(x·d′) equals 1/x − 1/(eˣ − 1). This quotient represents ∂ln t*/∂ln t_d, the relative response of the optimum exposure to the pump-and-refill time at fixed τ. -/
theorem optimum_exposure_relative_response_to_refill_time (x : ℝ) (hx : 0 < x) (hne : x * deriv (fun x ↦ exp x - 1 - x) x ≠ 0)
    (hne1 : exp x - 1 ≠ 0) :
    (exp x - 1 - x) / (x * deriv (fun x ↦ exp x - 1 - x) x) = 1 / x - 1 / (exp x - 1) := by
  have hder : HasDerivAt (fun x ↦ exp x - 1 - x) _ x :=
    ((hasDerivAt_id' _).exp.sub_const 1).fun_sub (hasDerivAt_id' _)
  rw [hder.deriv]
  field_simp

/-- With d(x) = eˣ − 1 − x, x > 0 and nonzero denominators, −d/d′ equals −1 + x/(eˣ − 1). This quotient represents ∂ln(R*/r₀)/∂ln d, the relative response of the scaled optimum rate to the scaled pump-and-refill time. -/
theorem optimum_rate_relative_response_to_refill_time (x : ℝ) (hx : 0 < x) (hne : deriv (fun x ↦ exp x - 1 - x) x ≠ 0) (hne1 : exp x - 1 ≠ 0) :
    (-(exp x - 1 - x)) / deriv (fun x ↦ exp x - 1 - x) x = (-1) + x / (exp x - 1) := by
  have hder : HasDerivAt (fun x ↦ exp x - 1 - x) _ x :=
    ((hasDerivAt_id' _).exp.sub_const 1).fun_sub (hasDerivAt_id' _)
  rw [hder.deriv]
  field_simp
  ring

end OptimumExposureInPulsedXefEtching
